import Mathlib

/-!
# Cycle-order error in an Al₂O₃–TiO₂ ALD supercycle

An atomic layer deposition supercycle contains m Al₂O₃ cycles and n TiO₂ cycles. At some point in it, a Al₂O₃ cycles and b TiO₂ cycles have run. A uniform ramp would call for (a + b)·n/(m + n) TiO₂ cycles at that point, and the cycle-order error is b minus this value. In the block order, with all Al₂O₃ cycles first, the largest magnitude of the error is m·n/(m + n). In the rounded order, where the TiO₂ count follows the ramp rounded to the nearest integer, the magnitude is at most 1/2. These two values are taken as given here. The theorems are algebraic identities in which the counts m, n, a and b are treated as positive real numbers.
-/

open Real

namespace CycleOrderErrorInAnAl

/-- The departure of the TiO₂ count b from the uniform ramp (a + b)·n/(m + n) equals the weighted count difference m·b − n·a divided by the supercycle length m + n. -/
theorem cycle_order_error_eq_weighted_count_difference (m n a b : ℝ) (hm : 0 < m) (hn : 0 < n) (ha : 0 < a) (hb : 0 < b) :
    b - (a + b) * n / (m + n) = (m * b - n * a) / (m + n) := by
  field_simp
  ring

/-- The largest error magnitude of the block order, m·n/(m + n), minus the bound 1/2 of the rounded order equals (m·(n − 1) + n·(m − 1))/(2·(m + n)). -/
theorem block_error_minus_rounding_bound_eq (m n : ℝ) (hm : 0 < m) (hn : 0 < n) :
    m * n / (m + n) - 1 / 2 = (m * (n - 1) + n * (m - 1)) / (2 * (m + n)) := by
  field_simp
  ring

end CycleOrderErrorInAnAl
